import Mathlib

/-!
# Steady platinum growth from a surface oxygen reservoir

A platinum film grows in cycles of an oxidant pulse followed by a precursor pulse. Each surface place holds one oxygen atom or none. An oxidant pulse fills an empty place with probability a, and a precursor pulse empties a filled one with probability b, both constant and without memory. Platinum is deposited in proportion to the oxygen removed. g is the steady mean number of oxygen atoms removed per place and cycle, q = (1 − a)(1 − b) is the factor by which a deviation from steady growth is multiplied per cycle, and z is the variable of the generating functions.

A separate case has filling that needs two vacancies: the vacant capacity per unit area, initially v, falls during the oxidant pulse at a rate k times its square, where k is a constant and t is the time since the pulse began.
-/

open Real

namespace SteadyPlatinumGrowthFromASurface

/-- The generating function of the number of cycles between two successive removals from one place has the derivative 1/a + 1/b − 1 at z = 1. This is the mean interval in cycles. -/
theorem mean_interval_from_generating_function (a b : ℝ) (ha : 0 < a) (hb : 0 < b) (hne : (1 - (1 - a) * 1) * (1 - (1 - b) * 1) ≠ 0) :
    deriv (fun z ↦ a * b * z / ((1 - (1 - a) * z) * (1 - (1 - b) * z))) 1 = 1 / a + 1 / b - 1 := by
  have hder : HasDerivAt (fun z ↦ a * b * z / ((1 - (1 - a) * z) * (1 - (1 - b) * z))) _ 1 :=
    ((hasDerivAt_id' _).const_mul (a * b)).fun_div ((((hasDerivAt_id' _).const_mul (1 - a)).const_sub 1).fun_mul (((hasDerivAt_id' _).const_mul (1 - b)).const_sub 1)) (by positivity)
  rw [hder.deriv]
  grind

/-- The reciprocal of the mean interval 1/a + 1/b − 1 equals the steady removal per place and cycle, g = ab/(a + b − ab). -/
theorem reciprocal_mean_interval_eq_steady_removal (a b g : ℝ) (ha : 0 < a) (hb : 0 < b) (hne : a + b - a * b ≠ 0)
    (hne1 : 1 / a + 1 / b - 1 ≠ 0) (eg : g = a * b / (a + b - a * b)) :
    1 / (1 / a + 1 / b - 1) = g := by
  subst eg
  grind

/-- The denominator of the generating function for the removal probability in each cycle, for a place that starts empty, factorises into (1 − z)(1 − qz). -/
theorem removal_denominator_factorization (a b z q : ℝ) (ha : 0 < a) (hb : 0 < b) (hz : 0 < z) (eq : q = (1 - a) * (1 - b)) :
    (1 - (1 - a) * z) * (1 - (1 - b) * z) - a * b * z = (1 - z) * (1 - q * z) := by
  subst eq
  ring

/-- The vacant capacity v/(1 + kvt) changes with time at the rate −k times its own square. -/
theorem vacant_capacity_satisfies_second_order_law (k t v : ℝ) (hk : 0 < k) (ht : 0 < t) (hv : 0 < v) :
    deriv (fun t ↦ v / (1 + k * v * t)) t = (-k) * (v / (1 + k * v * t)) ^ 2 := by
  have hder : HasDerivAt (fun t ↦ v / (1 + k * v * t)) _ t :=
    (hasDerivAt_const _ v).fun_div (((hasDerivAt_id' _).const_mul (k * v)).const_add 1) (by positivity)
  rw [hder.deriv]
  field_simp
  ring

/-- The relative sensitivity of the steady removal g to the emptying probability b, at fixed a, is a/(a + b − ab). -/
theorem relative_sensitivity_to_emptying_probability (a b g : ℝ) (ha : 0 < a) (hb : 0 < b) (hne : a + b - a * b ≠ 0) (hne1 : g ≠ 0)
    (eg : g = a * b / (a + b - a * b)) :
    b * deriv (fun b ↦ a * b / (a + b - a * b)) b / g = a / (a + b - a * b) := by
  subst eg
  have hder : HasDerivAt (fun b ↦ a * b / (a + b - a * b)) _ b :=
    ((hasDerivAt_id' _).const_mul a).fun_div (((hasDerivAt_id' _).const_add a).fun_sub ((hasDerivAt_id' _).const_mul a)) hne
  rw [hder.deriv]
  field_simp
  ring

/-- The relative sensitivity of the steady removal g to the filling probability a, at fixed b, is b/(a + b − ab). -/
theorem relative_sensitivity_to_filling_probability (a b g : ℝ) (ha : 0 < a) (hb : 0 < b) (hne : a + b - a * b ≠ 0) (hne1 : g ≠ 0)
    (eg : g = a * b / (a + b - a * b)) :
    a * deriv (fun a ↦ a * b / (a + b - a * b)) a / g = b / (a + b - a * b) := by
  subst eg
  have hder : HasDerivAt (fun a ↦ a * b / (a + b - a * b)) _ a :=
    ((hasDerivAt_id' _).mul_const b).fun_div (((hasDerivAt_id' _).add_const b).fun_sub ((hasDerivAt_id' _).mul_const b)) hne
  rw [hder.deriv]
  field_simp
  ring

end SteadyPlatinumGrowthFromASurface
